import Mathlib

/-!
# Substitutional carbon in a strained Si:C layer from X-ray peak separation

A carbon-containing silicon layer lies on unstrained (001) silicon. It is linearly elastic and cubic when relaxed, its top surface is free of traction, and its shear strains are zero. p11 and p12 are the elastic constants C₁₁ and C₁₂, and kk = p12/p11. ex, ey and ez are the normal strains along the cube axes, with z perpendicular to the surface; ep is the common value of ex and ey. The lattice parameters are aS (substrate), aR (relaxed layer), apar and az (strained layer, in-plane and perpendicular). rel is the degree of relaxation, 0 for a coherent layer. th is the substrate's Bragg angle and d the layer's Bragg angle minus th, in radians, for a symmetric reflection. For a coherent layer, dd = (aS − az)/aS and g is the substitutional carbon fraction, with aR = aS (1 − bb g).
-/

open Real

namespace SubstitutionalCarbonInAStrainedSi

/-- For positive normal strains and zero shear, the derivative of the elastic energy density with respect to the perpendicular strain ez is p11 ez + p12 (ex + ey), the perpendicular normal stress of Hooke's law. -/
theorem deriv_elastic_energy_eq_perpendicular_stress (p11 p12 ex ey ez : ℝ) (hp11 : 0 < p11) (hp12 : 0 < p12) (hex : 0 < ex) (hey : 0 < ey)
    (hez : 0 < ez) :
    deriv (fun ez ↦ p11 * (ex ^ 2 + ey ^ 2 + ez ^ 2) / 2 + p12 * (ex * ey + ey * ez + ez * ex)) ez = p11 * ez + p12 * (ex + ey) := by
  have hder : HasDerivAt (fun ez ↦ p11 * (ex ^ 2 + ey ^ 2 + ez ^ 2) / 2 + p12 * (ex * ey + ey * ez + ez * ex)) _ ez :=
    (((((hasDerivAt_id' _).fun_pow 2).const_add (ex ^ 2 + ey ^ 2)).const_mul p11).div_const 2).fun_add (((((hasDerivAt_id' _).const_mul ey).const_add (ex * ey)).fun_add ((hasDerivAt_id' _).mul_const ex)).const_mul p12)
  rw [hder.deriv]
  ring

/-- When both in-plane strains equal ep, the elastic energy density without shear is (p11 + p12) ep² + p11 ez²/2 + 2 p12 ep ez, here for positive ep and ez. -/
theorem elastic_energy_for_equal_in_plane_strains (p11 p12 ez ep : ℝ) (hp11 : 0 < p11) (hp12 : 0 < p12) (hez : 0 < ez) (hep : 0 < ep) :
    p11 * (ep ^ 2 + ep ^ 2 + ez ^ 2) / 2 + p12 * (ep * ep + ep * ez + ez * ep) = (p11 + p12) * ep ^ 2 + p11 * ez ^ 2 / 2 + 2 * p12 * ep * ez := by
  ring

/-- For a coherent layer with perpendicular strain −2 (p12/p11) (aS − aR)/aR, the perpendicular lattice parameter minus aS equals (1 + 2 p12/p11) times aR − aS. -/
theorem perpendicular_lattice_difference_of_coherent_layer (p11 p12 aS aR : ℝ) (hp11 : 0 < p11) (hp12 : 0 < p12) (haS : 0 < aS) (haR : 0 < aR) :
    aR * (1 - 2 * p12 / p11 * (aS - aR) / aR) - aS = (1 + 2 * p12 / p11) * (aR - aS) := by
  field_simp
  ring

/-- For a layer with degree of relaxation rel, the difference az − aS equals (1 + 2 (p12/p11) (1 − rel)) times aR − aS. -/
theorem perpendicular_lattice_difference_of_partly_relaxed_layer (p11 p12 aS aR rel apar az : ℝ) (hp11 : 0 < p11) (hp12 : 0 < p12) (haS : 0 < aS)
    (haR : 0 < aR) (hrel : 0 < rel) (eapar : apar = aS + rel * (aR - aS))
    (eaz : az = aR * (1 - 2 * p12 / p11 * (apar - aR) / aR)) :
    az - aS = (1 + 2 * p12 / p11 * (1 - rel)) * (aR - aS) := by
  subst eaz eapar
  field_simp
  ring

/-- The relaxed lattice parameter aR of a partly relaxed layer is the weighted mean of az and apar with weights 1 and 2 p12/p11. -/
theorem relaxed_lattice_parameter_from_strained_ones (p11 p12 aS aR rel apar az : ℝ) (hp11 : 0 < p11) (hp12 : 0 < p12) (haS : 0 < aS)
    (haR : 0 < aR) (hrel : 0 < rel) (eapar : apar = aS + rel * (aR - aS))
    (eaz : az = aR * (1 - 2 * p12 / p11 * (apar - aR) / aR)) :
    (az + 2 * p12 / p11 * apar) / (1 + 2 * p12 / p11) = aR := by
  subst eaz eapar
  field_simp
  ring

/-- The derivative of the lattice parameter ratio az/aS = sin th / sin (th + d) with respect to the peak separation d is −cot th at d = 0. -/
theorem deriv_lattice_ratio_at_zero_peak_separation (th : ℝ) (hth : 0 < th) (hne : sin (th + 0) ≠ 0) (hne1 : sin th ≠ 0) :
    deriv (fun d ↦ sin th / sin (th + d)) 0 = (-cos th) / sin th := by
  have hder : HasDerivAt (fun d ↦ sin th / sin (th + d)) _ 0 :=
    (hasDerivAt_const _ (sin th)).fun_div ((hasDerivAt_id' _).const_add th).sin (by positivity)
  rw [hder.deriv]
  field_simp
  ring

/-- At fixed th, the derivative of the relative perpendicular contraction 1 − sin th / sin (th + d) with respect to the peak separation d is sin th cos (th + d) / sin² (th + d). -/
theorem deriv_perpendicular_contraction_wrt_peak_separation (th d : ℝ) (hth : 0 < th) (hd : 0 < d) (hne : sin (th + d) ≠ 0)
    (hne1 : (sin (th + d)) ^ 2 ≠ 0) :
    deriv (fun d ↦ 1 - sin th / sin (th + d)) d = sin th * cos (th + d) / (sin (th + d)) ^ 2 := by
  have hder : HasDerivAt (fun d ↦ 1 - sin th / sin (th + d)) _ d :=
    ((hasDerivAt_const _ (sin th)).fun_div ((hasDerivAt_id' _).const_add th).sin hne).const_sub 1
  rw [hder.deriv]
  ring

/-- At fixed dd and kk, the relative sensitivity of the carbon fraction g to the contraction coefficient bb, (dg/dbb) · bb/g, is −1. -/
theorem relative_sensitivity_of_carbon_fraction_to_contraction_coefficient (kk bb dd g : ℝ) (hkk : 0 < kk) (hbb : 0 < bb) (hdd : 0 < dd)
    (eg : g = dd / (bb * (1 + 2 * kk))) :
    deriv (fun bb ↦ dd / (bb * (1 + 2 * kk))) bb * bb / g = -1 := by
  subst eg
  have hder : HasDerivAt (fun bb ↦ dd / (bb * (1 + 2 * kk))) _ bb :=
    (hasDerivAt_const _ dd).fun_div ((hasDerivAt_id' _).mul_const (1 + 2 * kk)) (by positivity)
  rw [hder.deriv]
  field_simp
  ring

/-- At fixed dd and bb, the relative sensitivity of the carbon fraction g to the elastic ratio kk, (dg/dkk) · kk/g, is −2 kk/(1 + 2 kk). -/
theorem relative_sensitivity_of_carbon_fraction_to_elastic_ratio (kk bb dd g : ℝ) (hkk : 0 < kk) (hbb : 0 < bb) (hdd : 0 < dd)
    (eg : g = dd / (bb * (1 + 2 * kk))) :
    deriv (fun kk ↦ dd / (bb * (1 + 2 * kk))) kk * kk / g = (-2) * kk / (1 + 2 * kk) := by
  subst eg
  have hder : HasDerivAt (fun kk ↦ dd / (bb * (1 + 2 * kk))) _ kk :=
    (hasDerivAt_const _ dd).fun_div ((((hasDerivAt_id' _).const_mul 2).const_add 1).const_mul bb) (by positivity)
  rw [hder.deriv]
  field_simp
  ring

end SubstitutionalCarbonInAStrainedSi
